import Mathlib

/-!
# Impurity mode and host permittivity in a mixed crystal

In a mixed crystal AB₁₋qC_q, such as ZnSe₁₋qS_q, q is the fraction of C. The undamped, isotropic, long-wavelength relative permittivity is modelled as ε = ei + (1 − q)·sb/(b2 − u) + q·sc/(c2 − u), where u is the squared frequency. Here ei is the high-frequency permittivity, sb and sc are the oscillator strengths of the B and C modes before weighting by composition, and b2 and c2 are the squares of their resonance frequencies. These five parameters do not depend on q. TO frequencies are poles of ε and LO frequencies are its zeros. The pure host has q = 0 and permittivity ei + sb/(b2 − u). The LO condition for the mixed crystal is written G = 0, with G(u, q) = (u − c2)·(ei + (1 − q)·sb/(b2 − u)) − q·sc.
-/

open Real

namespace ImpurityModeAndHostPermittivityIn

/-- Away from the two resonances, the derivative of the mixed crystal's permittivity with respect to the squared frequency u is (1 − q)·sb/(b2 − u)² + q·sc/(c2 − u)². -/
theorem deriv_permittivity_wrt_squared_frequency (ei sb sc b2 c2 u q : ℝ) (hei : 0 < ei) (hsb : 0 < sb) (hsc : 0 < sc) (hb2 : 0 < b2)
    (hc2 : 0 < c2) (hu : 0 < u) (hq : 0 < q) (hne : b2 - u ≠ 0) (hne1 : c2 - u ≠ 0)
    (hne2 : (b2 - u) ^ 2 ≠ 0) (hne3 : (c2 - u) ^ 2 ≠ 0) :
    deriv (fun u ↦ ei + (1 - q) * sb / (b2 - u) + q * sc / (c2 - u)) u = (1 - q) * sb / (b2 - u) ^ 2 + q * sc / (c2 - u) ^ 2 := by
  have hder : HasDerivAt (fun u ↦ ei + (1 - q) * sb / (b2 - u) + q * sc / (c2 - u)) _ u :=
    (((hasDerivAt_const _ ((1 - q) * sb)).fun_div ((hasDerivAt_id' _).const_sub b2) hne).const_add ei).fun_add ((hasDerivAt_const _ (q * sc)).fun_div ((hasDerivAt_id' _).const_sub c2) hne1)
  rw [hder.deriv]
  ring

/-- Away from its resonance, the pure host's permittivity equals ei times (b2 + sb/ei − u)/(b2 − u), where b2 + sb/ei is the square of the host's LO frequency. -/
theorem host_permittivity_factorization (ei sb b2 u : ℝ) (hei : 0 < ei) (hsb : 0 < sb) (hb2 : 0 < b2) (hu : 0 < u)
    (hne : b2 - u ≠ 0) :
    ei + sb / (b2 - u) = ei * (b2 + sb / ei - u) / (b2 - u) := by
  field_simp
  ring

end ImpurityModeAndHostPermittivityIn
